import Mathlib

/-!
# Gap opening in a filament cell reset on a voltage ramp

A filament cell is reset by opening an insulating gap of length y. The voltage x rises from zero at the constant ramp rate rr and drops entirely across the gap, giving the uniform field x/y. The gap is assumed to open at the rate ww·exp(bb·x/y), where ww is a velocity and bb a length per volt. Along the ramp, therefore, dy/dx = (ww/rr)·exp(bb·x/y). These five quantities are taken as positive.

The scaled field is p = bb·x/y. Its value in the constant-field solution, where the gap is proportional to the voltage, is q > 0, fixed by q·exp(q) = bb·rr/ww. In the variable s defined by ds = (bb/y)·dx, the scaled field obeys dp/ds = 1 − p·exp(p)/(q·exp(q)).
-/

open Real

namespace GapOpeningInAFilamentCell

/-- At fixed voltage x, the derivative of the opening rate ww·exp(bb·x/y) with respect to the gap length y equals that rate multiplied by −bb·x/y². -/
theorem opening_rate_derivative_with_respect_to_gap (bb ww x y : ℝ) (hbb : 0 < bb) (hww : 0 < ww) (hx : 0 < x) (hy : 0 < y) :
    deriv (fun y ↦ ww * exp (bb * x / y)) y = (-bb) * x / y ^ 2 * ww * exp (bb * x / y) := by
  have hder : HasDerivAt (fun y ↦ ww * exp (bb * x / y)) _ y :=
    ((hasDerivAt_const _ (bb * x)).fun_div (hasDerivAt_id' _) (by positivity)).exp.const_mul ww
  rw [hder.deriv]
  ring

/-- The chain-rule expression for the voltage derivative of the scaled field p = bb·x/y, with dy/dx taken from the rate law, equals (bb/y)·(1 − p·exp(p)·ww/(bb·rr)). -/
theorem scaled_field_derivative_along_ramp (bb ww rr x y : ℝ) (hbb : 0 < bb) (hww : 0 < ww) (hrr : 0 < rr) (hx : 0 < x) (hy : 0 < y) :
    deriv (fun x ↦ bb * x / y) x + deriv (fun y ↦ bb * x / y) y * (ww / rr) * exp (bb * x / y) = bb / y * (1 - bb * x / y * exp (bb * x / y) * ww / (bb * rr)) := by
  have hder1 : HasDerivAt (fun x ↦ bb * x / y) _ x :=
    ((hasDerivAt_id' _).const_mul bb).div_const y
  have hder2 : HasDerivAt (fun y ↦ bb * x / y) _ y :=
    (hasDerivAt_const _ (bb * x)).fun_div (hasDerivAt_id' _) (by positivity)
  rw [hder1.deriv, hder2.deriv]
  field_simp
  ring

/-- The right side of the scaled-field equation, 1 − p·exp(p)/(q·exp(q)), has the derivative −(1 + q)/q with respect to p at the constant-field value p = q. -/
theorem scaled_field_equation_slope_at_constant_field (q : ℝ) (hq : 0 < q) :
    deriv (fun p ↦ 1 - p * exp p / (q * exp q)) q = (-(1 + q)) / q := by
  have hder : HasDerivAt (fun p ↦ 1 - p * exp p / (q * exp q)) _ q :=
    (((hasDerivAt_id' _).fun_mul (hasDerivAt_id' _).exp).div_const (q * exp q)).const_sub 1
  rw [hder.deriv]
  field_simp

end GapOpeningInAFilamentCell
